import Mathlib

/-!
# Silicon Etching with Pinning by Oxide Islands

A flat silicon film on a buried oxide is etched by oxygen, and the product SiO leaves as a gas. Exposed silicon recedes at a constant speed v, while oxide islands cover a growing part of the surface. Covered elements keep their depth permanently, there is no lateral etching, and the buried oxide stops the etch.

The pinning rate k is the constant fraction of the still exposed area that becomes covered per unit time, and t is the time since the surface was flat and fully exposed. For a film of initial thickness d, x = k·d/v is the ratio of d to the length v/k. The final rms roughness divided by d has the square (1 − 2x·exp(−x) − exp(−2x))/x². Hq stands for (1 + x)·(x·exp(−x) + exp(−2x)) − 1.
-/

open Real

namespace SiliconEtchingWithPinningByOxide

/-- The time derivative of the exposed area fraction exp(−k·t) is −k times this fraction. -/
theorem deriv_exposed_fraction (k t : ℝ) (hk : 0 < k) (ht : 0 < t) :
    deriv (fun t ↦ exp ((-k) * t)) t = (-k) * exp ((-k) * t) := by
  have hder : HasDerivAt (fun t ↦ exp ((-k) * t)) _ t :=
    ((hasDerivAt_id' _).const_mul (-k)).exp
  rw [hder.deriv]
  ring

/-- The squared ratio of final roughness to initial film thickness has the derivative 2·Hq/x³ with respect to x. -/
theorem deriv_sq_roughness_to_thickness_ratio (x Hq : ℝ) (hx : 0 < x) (eHq : Hq = (1 + x) * (x * exp (-x) + exp ((-2) * x)) - 1) :
    deriv (fun x ↦ (1 - 2 * x * exp (-x) - exp ((-2) * x)) / x ^ 2) x = 2 * Hq / x ^ 3 := by
  subst eHq
  have hder : HasDerivAt (fun x ↦ (1 - 2 * x * exp (-x) - exp ((-2) * x)) / x ^ 2) _ x :=
    (((((hasDerivAt_id' _).const_mul 2).fun_mul (hasDerivAt_id' _).fun_neg.exp).const_sub 1).fun_sub ((hasDerivAt_id' _).const_mul (-2)).exp).fun_div ((hasDerivAt_id' _).fun_pow 2) (by positivity)
  rw [hder.deriv]
  field_simp
  ring

end SiliconEtchingWithPinningByOxide
